import Mathlib

/-!
# Algebraic steps in the ratio analysis of a square-lattice adatom gas

Adatoms occupy a square lattice, at most one per site, and each occupied neighbouring pair contributes energy −w. Writing occupation numbers as (1 + s)/2, with spins s = ±1, gives the Ising model; s1x and s2x stand for two neighbouring spins, treated here as positive real variables. At half coverage in the disordered phase, the susceptibility is χ = Σ aₙvⁿ, with v = tanh(w/(4k_BT)). The premise is a singularity (1 − x)^(−γ) and a weaker antiferromagnetic one, (1 + x)ln(1 + x), where x = v/v_c and v_c is the critical value.

At order n, p = aₙ/aₙ₋₁ and q = aₙ₋₁/aₙ₋₂ are successive coefficient ratios. With neither v_c nor γ imposed, μₙ = np − (n − 1)q estimates 1/v_c, and np/μₙ − n + 1 estimates γ. A new expansion variable y is defined by x = 2y/(3 − y).
-/

open Real

namespace AlgebraicStepsInTheRatioAnalysis

/-- For positive s1x and s2x, the product of the occupation expressions (1 + s1x)/2 and (1 + s2x)/2 equals (1 + s1x + s2x + s1x·s2x)/4. -/
theorem occupation_product_in_spin_variables (s1x s2x : ℝ) (hs1x : 0 < s1x) (hs2x : 0 < s2x) :
    (1 + s1x) / 2 * (1 + s2x) / 2 = (1 + s1x + s2x + s1x * s2x) / 4 := by
  ring

/-- For positive n, p, q and nonzero μₙ = np − (n − 1)q, the derivative of the exponent estimate np/μₙ − n + 1 with respect to the last ratio p, at fixed n and q, is −(n/μₙ)(np/μₙ − 1). -/
theorem deriv_free_exponent_estimate_wrt_last_ratio (n p q : ℝ) (hn : 0 < n) (hp : 0 < p) (hq : 0 < q) (hne : n * p - (n - 1) * q ≠ 0) :
    deriv (fun p ↦ n * p / (n * p - (n - 1) * q) - n + 1) p = (-(n / (n * p - (n - 1) * q))) * (n * p / (n * p - (n - 1) * q) - 1) := by
  have hder : HasDerivAt (fun p ↦ n * p / (n * p - (n - 1) * q) - n + 1) _ p :=
    ((((hasDerivAt_id' _).const_mul n).fun_div (((hasDerivAt_id' _).const_mul n).sub_const ((n - 1) * q)) hne).sub_const n).add_const 1
  rw [hder.deriv]
  field_simp
  ring

/-- For positive y ≠ 3 and x = 2y/(3 − y), the factor 1 + x of the antiferromagnetic term equals (3 + y)/(3 − y). -/
theorem one_add_x_in_new_variable (y : ℝ) (hy : 0 < y) (hne : 3 - y ≠ 0) :
    1 + 2 * y / (3 - y) = (3 + y) / (3 - y) := by
  field_simp
  ring

/-- For positive y ≠ 3 and x = 2y/(3 − y), the deviation 1 − x from the critical point equals (1 − y)/(1 − y/3). -/
theorem one_sub_x_in_new_variable (y : ℝ) (hy : 0 < y) (hne : 3 - y ≠ 0) (hne1 : 1 - y / 3 ≠ 0) :
    1 - 2 * y / (3 - y) = (1 - y) / (1 - y / 3) := by
  field_simp
  ring

end AlgebraicStepsInTheRatioAnalysis
